import Mathlib

/-!
# Townsend breakdown: counting the ions that return to the cathode

Gas fills the gap between a cathode at x = 0 and a parallel anode at x = w. The field is uniform, currents are steady magnitudes, no charges are lost, and only light and ion impact release cathode electrons. The constant a is the mean number of ionizations per electron per unit length, m = exp(a·w) the multiplication factor, and g the constant electron yield per ion striking the cathode. j0 is the current released by light, j the whole electron current leaving the cathode.

Each cathode electron produces m−1 ions on average, giving Townsend's law j0·m/(1−g(m−1)) for the total current, valid while the denominator is positive, and the breakdown threshold a·w = ln(1+1/g). Wrongly counting m ions gives the miscounted current j0·m/(1−g·m) and the miscounted threshold a·w = ln(1/g).
-/

open Real

namespace TownsendBreakdownCountingTheIonsThat

/-- The derivative of the electron current j·exp(a·x) with respect to the position x is a times that current. -/
theorem electron_current_derivative (x a j : ℝ) (hx : 0 < x) (ha : 0 < a) (hj : 0 < j) :
    deriv (fun x ↦ j * exp (a * x)) x = a * j * exp (a * x) := by
  have hder : HasDerivAt (fun x ↦ j * exp (a * x)) _ x :=
    ((hasDerivAt_id' _).const_mul a).exp.const_mul j
  rw [hder.deriv]
  ring

/-- The derivative of the ion current j·(exp(a·w) − exp(a·x)) with respect to the position x is −a times the electron current j·exp(a·x). -/
theorem ion_current_derivative (x a w j : ℝ) (hx : 0 < x) (ha : 0 < a) (hw : 0 < w) (hj : 0 < j) :
    deriv (fun x ↦ j * (exp (a * w) - exp (a * x))) x = (-a) * j * exp (a * x) := by
  have hder : HasDerivAt (fun x ↦ j * (exp (a * w) - exp (a * x))) _ x :=
    (((hasDerivAt_id' _).const_mul a).exp.const_sub (exp (a * w))).const_mul j
  rw [hder.deriv]
  ring

/-- With j0 replaced by j0/(1+g) and g replaced by g/(1+g), the miscounted current formula equals Townsend's law, provided the denominators are nonzero. -/
theorem miscounted_current_with_rescaled_parameters_eq_townsend_current (j0 m g : ℝ) (hj0 : 0 < j0) (hm : 0 < m) (hg : 0 < g) (hne : 1 - g * m / (1 + g) ≠ 0)
    (hne1 : 1 - g * (m - 1) ≠ 0) :
    j0 / (1 + g) * m / (1 - g * m / (1 + g)) = j0 * m / (1 - g * (m - 1)) := by
  grind

/-- The rescaled coefficient g/(1+g) falls short of the yield per ion g by the fraction g/(1+g) of that yield. -/
theorem fractional_shortfall_of_rescaled_yield (g : ℝ) (hg : 0 < g) :
    1 - g / (1 + g) / g = g / (1 + g) := by
  field_simp
  ring

/-- For positive g ≠ 1, Townsend's threshold formula evaluated with g/(1−g) in place of the yield equals the miscounted threshold ln(1/g). -/
theorem miscounted_threshold_eq_townsend_threshold_at_modified_yield (g : ℝ) (hg : 0 < g) (hne : g / (1 - g) ≠ 0) (hne1 : 1 - g ≠ 0) :
    log (1 + 1 / (g / (1 - g))) = log (1 / g) := by
  field_simp
  ring

/-- The miscounted current divided by the current from Townsend's law, both in units of j0, equals 1 + g/(1−g·m), provided the denominators are nonzero. -/
theorem ratio_of_miscounted_to_townsend_current (m g : ℝ) (hm : 0 < m) (hg : 0 < g) (hne : m / (1 - g * (m - 1)) ≠ 0)
    (hne1 : 1 - g * m ≠ 0) (hne2 : 1 - g * (m - 1) ≠ 0) :
    m / (1 - g * m) / (m / (1 - g * (m - 1))) = 1 + g / (1 - g * m) := by
  grind

/-- At the miscounted threshold, where m = 1/g, Townsend's expression m/(1−g(m−1)) for the total current divided by j0 has the finite value 1/g². -/
theorem townsend_gain_at_miscounted_threshold (g : ℝ) (hg : 0 < g) (hne : 1 - g * (1 / g - 1) ≠ 0) :
    1 / g / (1 - g * (1 / g - 1)) = 1 / g ^ 2 := by
  grind

end TownsendBreakdownCountingTheIonsThat
